import Mathlib

/-!
# First Born amplitudes for elastic electron scattering from a hydrogenic 1s target

An electron scatters elastically from a one-electron atom or ion in its 1s state, with an infinitely heavy nucleus of charge Z. The treatment is nonrelativistic and first order in the interaction, omits spin-dependent forces and exchange, and uses atomic units. The momentum transfer is q = 2k sin(θ/2), for wave number k and scattering angle θ.

fB is the first Born amplitude for hydrogen (Z = 1). fZ is the amplitude for general Z, with the Coulomb tail screened and the screening then taken to zero at fixed q > 0. The closed forms of both amplitudes, obtained from the static potential of the nucleus and the 1s cloud, are taken as hypotheses, and the theorems rearrange them algebraically. For hydrogen, F(q) = 16/(q² + 4)² is the Fourier transform of the 1s density.
-/

open Real

namespace FirstBornAmplitudesForElasticElectron

/-- For q > 0, the hydrogen amplitude fB = 2(q² + 8)/(q² + 4)² equals (2/q²)[1 − 16/(q² + 4)²], the bare-proton amplitude 2/q² times 1 − F(q). -/
theorem hydrogen_born_amplitude_eq_proton_minus_cloud (q fB : ℝ) (hq : 0 < q) (efB : fB = 2 * (q ^ 2 + 8) / (q ^ 2 + 4) ^ 2) :
    fB = 2 / q ^ 2 * (1 - 16 / (q ^ 2 + 4) ^ 2) := by
  subst efB
  field_simp
  ring

/-- For q > 0 and Z > 0, the amplitude fZ = 2(Z − 1)/q² + 2(q² + 8Z²)/(q² + 4Z²)² equals the Coulomb factor 2/q² times Z − 16Z⁴/(q² + 4Z²)², the nuclear charge reduced by a q-dependent term. -/
theorem hydrogenic_born_amplitude_eq_coulomb_factor_mul_screened_charge (q Z fZ : ℝ) (hq : 0 < q) (hZ : 0 < Z)
    (efZ : fZ = 2 * (Z - 1) / q ^ 2 + 2 * (q ^ 2 + 8 * Z ^ 2) / (q ^ 2 + 4 * Z ^ 2) ^ 2) :
    fZ = 2 / q ^ 2 * (Z - 16 * Z ^ 4 / (q ^ 2 + 4 * Z ^ 2) ^ 2) := by
  subst efZ
  field_simp
  ring

end FirstBornAmplitudesForElasticElectron
